import Mathlib

/-!
# Two-plasmon absorption edge of a periodically strained electron gas

A uniform electron gas of density n (atomic units) undergoes a homogeneous strain ep·B, with B a symmetric matrix and ep = ε₀cos(ωt). Its plasmons are modelled as independent undamped oscillators exhausting the f-sum rule, with frequency wk = wq+aq·k² at wave number k; wq is the plasma frequency, wq² = 4πn. The detuning is dd = ω−2wq; the resonance ω = 2wk occurs at k₀ = √(dd/(2aq)).

With sB = k̂·Bk̂ (k̂ the wave direction), th = tr B and g = 4sB−th, aa is half the directional average of g². Each oscillator is taken to absorb the power π·wq⁴ε₀²g²δ(ω−2wk)/(4ω). The power per volume, W = −½ωn²ε₀²·Im f, defines Im f, the two-plasmon absorptive part of the long-wavelength exchange-correlation kernel component belonging to the strain B. Strain is assumed to scale the non-Coulomb restoring term wk²−wq² by 1+ga·ep.
-/

open Real

namespace TwoPlasmonAbsorptionEdgeOfA

/-- Above threshold, the number k₀³/(6π²) of plasmon modes per unit volume with 2wk < ω has the derivative k₀/(8π²·aq) with respect to the detuning dd. -/
theorem resonant_plasmon_count_per_unit_frequency (aq dd : ℝ) (haq : 0 < aq) (hdd : 0 < dd) :
    deriv (fun dd ↦ (√(dd / (2 * aq))) ^ 3 / (6 * π ^ 2)) dd = √(dd / (2 * aq)) / (8 * π ^ 2 * aq) := by
  have hder : HasDerivAt (fun dd ↦ (√(dd / (2 * aq))) ^ 3 / (6 * π ^ 2)) _ dd :=
    ((((hasDerivAt_id' _).div_const (2 * aq)).sqrt (by positivity)).fun_pow 3).div_const (6 * π ^ 2)
  rw [hder.deriv]
  field_simp
  ring

/-- Above threshold, the product of the single-oscillator factor π·wq⁴/(4ω), the directional average 2aa of g² and the number of resonant modes per unit volume and driving frequency equals aa·wq⁴·k₀/(16π·aq·ω), where ω = 2wq+dd. This product is the model's W/ε₀². -/
theorem absorbed_power_from_resonant_plasmon_count (wq aq aa dd : ℝ) (hwq : 0 < wq) (haq : 0 < aq) (haa : 0 < aa) (hdd : 0 < dd) :
    π * wq ^ 4 / (4 * (2 * wq + dd)) * 2 * aa * deriv (fun dd ↦ (√(dd / (2 * aq))) ^ 3 / (6 * π ^ 2)) dd = aa * wq ^ 4 * √(dd / (2 * aq)) / (16 * π * aq * (2 * wq + dd)) := by
  have hder : HasDerivAt (fun dd ↦ (√(dd / (2 * aq))) ^ 3 / (6 * π ^ 2)) _ dd :=
    ((((hasDerivAt_id' _).div_const (2 * aq)).sqrt (by positivity)).fun_pow 3).div_const (6 * π ^ 2)
  rw [hder.deriv]
  field_simp
  ring

/-- Above threshold, multiplying the model's W/ε₀² by −2/(ωn²), with n = wq²/(4π) and ω = 2wq+dd, gives Im f = −aa·k₀/(8·aq·n)·(2wq/ω)². -/
theorem two_plasmon_kernel_from_absorbed_power (wq aq aa dd : ℝ) (hwq : 0 < wq) (haq : 0 < aq) (haa : 0 < aa) (hdd : 0 < dd) :
    (-2) * (π * wq ^ 4 / (4 * (2 * wq + dd))) * 2 * aa * deriv (fun dd ↦ (√(dd / (2 * aq))) ^ 3 / (6 * π ^ 2)) dd / ((2 * wq + dd) * (wq ^ 2 / (4 * π)) ^ 2) = (-aa) * √(dd / (2 * aq)) / (8 * aq * wq ^ 2 / (4 * π)) * (2 * wq / (2 * wq + dd)) ^ 2 := by
  have hder : HasDerivAt (fun dd ↦ (√(dd / (2 * aq))) ^ 3 / (6 * π ^ 2)) _ dd :=
    ((((hasDerivAt_id' _).div_const (2 * aq)).sqrt (by positivity)).fun_pow 3).div_const (6 * π ^ 2)
  rw [hder.deriv]
  field_simp
  ring

/-- Scale the non-Coulomb restoring term wk²−wq² by 1+ga·ep and the Coulomb term wq² by 1+(2sB−th)·ep, and divide their sum by the scale factor 1−2sB·ep of the kinetic term. For positive sB, th, ga, wq and wk, the derivative of this quotient with respect to ep at ep = 0 is wq²·[g+(ga+2sB)(wk²/wq²−1)]. -/
theorem strain_derivative_of_effective_restoring_coefficient (sB th ga wq wk : ℝ) (hsB : 0 < sB) (hth : 0 < th) (hga : 0 < ga) (hwq : 0 < wq)
    (hwk : 0 < wk) (hne : 1 - 2 * sB * 0 ≠ 0) :
    deriv (fun ep ↦ ((wk ^ 2 - wq ^ 2) * (1 + ga * ep) + wq ^ 2 * (1 + (2 * sB - th) * ep)) / (1 - 2 * sB * ep)) 0 = wq ^ 2 * (4 * sB - th + (ga + 2 * sB) * (wk ^ 2 / wq ^ 2 - 1)) := by
  have hder : HasDerivAt (fun ep ↦ ((wk ^ 2 - wq ^ 2) * (1 + ga * ep) + wq ^ 2 * (1 + (2 * sB - th) * ep)) / (1 - 2 * sB * ep)) _ 0 :=
    (((((hasDerivAt_id' _).const_mul ga).const_add 1).const_mul (wk ^ 2 - wq ^ 2)).fun_add ((((hasDerivAt_id' _).const_mul (2 * sB - th)).const_add 1).const_mul (wq ^ 2))).fun_div (((hasDerivAt_id' _).const_mul (2 * sB)).const_sub 1) (by positivity)
  rw [hder.deriv]
  field_simp
  ring

end TwoPlasmonAbsorptionEdgeOfA
